import Mathlib

/-!
# Van der Waals energy and pressure between oxide-coated wafers

Two flat, parallel wafers face each other across a vacuum gap of width D, measured from oxide face to oxide face. Each is a substrate half-space covered by an oxide film of thickness t. Two units of matter at distance r, one in each wafer, have the energy −C/r⁶, with C set by their materials, and the energies of all such pairs are added. Each material has a uniform number density up to a sharp, smooth boundary. The Hamaker constants, π²C times the number densities of the two materials, are Ho for oxide–oxide, Hm for oxide–substrate and Hs for substrate–substrate. The energy is counted per unit area of one wafer face and is zero at infinite separation. The pressure is positive when the wafers attract each other.
-/

open Real

namespace VanDerWaalsEnergyAndPressure

/-- The oxide–oxide, oxide–substrate and substrate–substrate contributions to the energy per unit area, multiplied by −12π, add up to three inverse-square terms in the distances D, D + t and D + 2t. -/
theorem sum_over_material_pairs_eq_sum_over_inverse_square_distances (D t Ho Hm Hs : ℝ) (hD : 0 < D) (ht : 0 < t) (hHo : 0 < Ho) (hHm : 0 < Hm) (hHs : 0 < Hs) :
    Ho * (1 / D ^ 2 - 2 / (D + t) ^ 2 + 1 / (D + 2 * t) ^ 2) + 2 * Hm * (1 / (D + t) ^ 2 - 1 / (D + 2 * t) ^ 2) + Hs / (D + 2 * t) ^ 2 = Ho / D ^ 2 + 2 * (Hm - Ho) / (D + t) ^ 2 + (Hs - 2 * Hm + Ho) / (D + 2 * t) ^ 2 := by
  ring

/-- The derivative of the energy per unit area with respect to the gap width is the attractive pressure, a sum of inverse-cube terms in the distances D, D + t and D + 2t. -/
theorem deriv_energy_eq_attractive_pressure (D t Ho Hm Hs : ℝ) (hD : 0 < D) (ht : 0 < t) (hHo : 0 < Ho) (hHm : 0 < Hm) (hHs : 0 < Hs) :
    deriv (fun D ↦ (-(Ho / D ^ 2 + 2 * (Hm - Ho) / (D + t) ^ 2 + (Hs - 2 * Hm + Ho) / (D + 2 * t) ^ 2)) / (12 * π)) D = (Ho / D ^ 3 + 2 * (Hm - Ho) / (D + t) ^ 3 + (Hs - 2 * Hm + Ho) / (D + 2 * t) ^ 3) / (6 * π) := by
  have hder : HasDerivAt (fun D ↦ (-(Ho / D ^ 2 + 2 * (Hm - Ho) / (D + t) ^ 2 + (Hs - 2 * Hm + Ho) / (D + 2 * t) ^ 2)) / (12 * π)) _ D :=
    ((((hasDerivAt_const _ Ho).fun_div ((hasDerivAt_id' _).fun_pow 2) (by positivity)).fun_add ((hasDerivAt_const _ (2 * (Hm - Ho))).fun_div (((hasDerivAt_id' _).add_const t).fun_pow 2) (by positivity))).fun_add ((hasDerivAt_const _ (Hs - 2 * Hm + Ho)).fun_div (((hasDerivAt_id' _).add_const (2 * t)).fun_pow 2) (by positivity))).fun_neg.div_const (12 * π)
  rw [hder.deriv]
  field_simp
  ring

end VanDerWaalsEnergyAndPressure
